import Mathlib

/-!
# Electromigration stress in a finite line: one-mode boundary conditions and identities for the truncation error

Electromigration changes the stress by σ in a uniform line of length L with constant current, constant material properties and flux-blocking ends. With position x, time t and stress diffusivity κ, xi = x/L (cathode at 0) and tau = π²κt/L². The scaled stress u = σ/(GL), where G is the electromigration force per atomic volume, obeys ∂u/∂tau = (1/π²)∂²u/∂xi², with u = 0 initially and ∂u/∂xi = −1 at both ends. The one-mode model is u₁ = 1/2 − xi − (4/π²)exp(−tau)cos(π·xi).

In the full series for the scaled cathode stress, k indexes the odd mode 2k+1, which contributes −(4/π²)exp(−(2k+1)²·tau)/(2k+1)². The error from truncating this series is bounded at tau = 0 by comparing 1/(2k+1)² with the telescoping terms 1/(4k(k+1)) and 1/((2k+1)(2k+3)). In the theorems, k is any positive real number.
-/

open Real

namespace ElectromigrationStressInAFiniteLine

/-- For tau > 0, the one-mode stress u₁ has slope −1 with respect to xi at the cathode, xi = 0, which is the condition of zero atomic flux there. -/
theorem one_mode_satisfies_cathode_boundary_condition (tau : ℝ) (htau : 0 < tau) :
    deriv (fun xi ↦ 1 / 2 - xi - 4 / π ^ 2 * exp (-tau) * cos (π * xi)) 0 = -1 := by
  have hder : HasDerivAt (fun xi ↦ 1 / 2 - xi - 4 / π ^ 2 * exp (-tau) * cos (π * xi)) _ 0 :=
    ((hasDerivAt_id' _).const_sub (1 / 2)).fun_sub (((hasDerivAt_id' _).const_mul π).cos.const_mul (4 / π ^ 2 * exp (-tau)))
  rw [hder.deriv]
  norm_num

/-- For tau > 0, the one-mode stress u₁ has slope −1 with respect to xi at the anode, xi = 1, which is the condition of zero atomic flux there. -/
theorem one_mode_satisfies_anode_boundary_condition (tau : ℝ) (htau : 0 < tau) :
    deriv (fun xi ↦ 1 / 2 - xi - 4 / π ^ 2 * exp (-tau) * cos (π * xi)) 1 = -1 := by
  have hder : HasDerivAt (fun xi ↦ 1 / 2 - xi - 4 / π ^ 2 * exp (-tau) * cos (π * xi)) _ 1 :=
    ((hasDerivAt_id' _).const_sub (1 / 2)).fun_sub (((hasDerivAt_id' _).const_mul π).cos.const_mul (4 / π ^ 2 * exp (-tau)))
  rw [hder.deriv]
  norm_num

/-- For k > 0, the squared mode number (2k+1)² exceeds 4k(k+1) by exactly 1. -/
theorem odd_mode_number_squared_exceeds_four_k_mul_succ_by_one (k : ℝ) (hk : 0 < k) :
    (2 * k + 1) ^ 2 - 4 * k * (k + 1) = 1 := by
  ring

/-- For k > 0, the comparison term 1/(4k(k+1)) equals one quarter of the difference 1/k − 1/(k+1). -/
theorem upper_comparison_term_partial_fractions (k : ℝ) (hk : 0 < k) :
    1 / (4 * k * (k + 1)) = (1 / k - 1 / (k + 1)) / 4 := by
  field_simp
  ring

/-- For k > 0, the comparison term 1/((2k+1)(2k+3)) equals half the difference 1/(2k+1) − 1/(2k+3). -/
theorem lower_comparison_term_partial_fractions (k : ℝ) (hk : 0 < k) :
    1 / ((2 * k + 1) * (2 * k + 3)) = (1 / (2 * k + 1) - 1 / (2 * k + 3)) / 2 := by
  field_simp
  ring

end ElectromigrationStressInAFiniteLine
